import Mathlib

/-!
# Ionic weight, on-top density and geminal correction of a two-electron bond

Two electrons bind identical atoms with real, normalised orbitals a and b (atomic units). Their singlet is ψ = cg·σgσg − cu·σuσu, with cg²+cu²=1, σg=(a+b)/√(2(1+Sv)), σu=(a−b)/√(2(1−Sv)) and overlap Sv. The orbital values are a1, b1 at electron 1 and a2, b2 at electron 2. Ai multiplies the ionic part aa+bb, and Ac the covalent part ab+ba.

For 1s orbitals of exponent zs, the following results are taken as given. Neglecting overlap, the integrated on-top density P=∫ψ(r,r)²d³r is the ionic weight (1−2·cg·cu)/2 times zs³/(8π). With σg and σu as eigenfunctions of the one-electron Hamiltonian, the geminal (F12) correction with correlation factor −exp(−γr₁₂)/γ and amplitude 1/2 has the leading term −15πP/(4γ³) at large γ. With both electrons in a, at separation r₁₂, and q=λ+2·zs, the averages are ⟨exp(−λr₁₂)⟩ = zs³(1/q³+6·zs/q⁴+16·zs²/q⁵) and ⟨exp(−λr₁₂)/r₁₂⟩ = (zs³/2)(1/q²+4·zs/q³+8·zs²/q⁴).
-/

open Real

namespace IonicWeightOnTopDensityAnd

/-- For positive overlap Sv ≠ 1, the wave function cg·σgσg − cu·σuσu equals Ai(aa + bb) + Ac(ab + ba), where Ai = cg/(2(1+Sv)) − cu/(2(1−Sv)) and Ac = cg/(2(1+Sv)) + cu/(2(1−Sv)). -/
theorem wave_function_splits_into_ionic_and_covalent_parts (a1 a2 b1 b2 cg cu Sv Ac Ai : ℝ) (hSv : 0 < Sv) (hne : 2 * (1 - Sv) ≠ 0)
    (eAc : Ac = cg / (2 * (1 + Sv)) + cu / (2 * (1 - Sv)))
    (eAi : Ai = cg / (2 * (1 + Sv)) - cu / (2 * (1 - Sv))) :
    cg * (a1 + b1) * (a2 + b2) / (2 * (1 + Sv)) - cu * (a1 - b1) * (a2 - b2) / (2 * (1 - Sv)) = Ai * (a1 * a2 + b1 * b2) + Ac * (a1 * b2 + b1 * a2) := by
  subst eAi eAc
  ring

/-- With both electrons at the same point, the square of the wave function is the one-centre term Ai²(a1⁴ + b1⁴) plus the overlap terms 4·Ai·Ac(a1³·b1 + a1·b1³) and (2Ai² + 4Ac²)·a1²·b1². -/
theorem on_top_wave_function_squared_expansion (a1 b1 cg cu Sv Ac Ai : ℝ) (hSv : 0 < Sv) (hne : 2 * (1 - Sv) ≠ 0)
    (eAc : Ac = cg / (2 * (1 + Sv)) + cu / (2 * (1 - Sv)))
    (eAi : Ai = cg / (2 * (1 + Sv)) - cu / (2 * (1 - Sv))) :
    (Ai * (a1 ^ 2 + b1 ^ 2) + 2 * Ac * a1 * b1) ^ 2 = Ai ^ 2 * (a1 ^ 4 + b1 ^ 4) + 4 * Ai * Ac * (a1 ^ 3 * b1 + a1 * b1 ^ 3) + (2 * Ai ^ 2 + 4 * Ac ^ 2) * a1 ^ 2 * b1 ^ 2 := by
  subst eAi eAc
  ring

/-- Inserting the ionic weight (1 − 2·cg·cu)/2 times zs³/(8π) for P in −15πP/4, the coefficient of 1/γ³ in the geminal correction, gives −(15/64)(1 − 2·cg·cu)·zs³. -/
theorem leading_geminal_coefficient_for_1s_orbitals (zs cg cu : ℝ) (hzs : 0 < zs) :
    (-15) * π / 4 * (1 - 2 * cg * cu) / 2 * zs ^ 3 / (8 * π) = (-15) / 64 * (1 - 2 * cg * cu) * zs ^ 3 := by
  field_simp
  ring

/-- The closed form of ⟨exp(−λr₁₂)⟩ for two electrons in the same 1s orbital equals 1 at λ = 0. -/
theorem exponential_pair_average_at_zero_exponent_eq_one (zs : ℝ) (hzs : 0 < zs) (hne : (0 + 2 * zs) ^ 3 ≠ 0) (hne1 : (0 + 2 * zs) ^ 4 ≠ 0)
    (hne2 : (0 + 2 * zs) ^ 5 ≠ 0) :
    zs ^ 3 * (1 / (0 + 2 * zs) ^ 3 + 6 * zs / (0 + 2 * zs) ^ 4 + 16 * zs ^ 2 / (0 + 2 * zs) ^ 5) = 1 := by
  field_simp
  ring

/-- At λ = 0 the closed form of ⟨exp(−λr₁₂)/r₁₂⟩, which is then the on-site repulsion of two electrons in the same 1s orbital, equals 5·zs/8. -/
theorem on_site_repulsion_eq_five_eighths_orbital_exponent (zs : ℝ) (hzs : 0 < zs) (hne : (0 + 2 * zs) ^ 2 ≠ 0) (hne1 : (0 + 2 * zs) ^ 3 ≠ 0)
    (hne2 : (0 + 2 * zs) ^ 4 ≠ 0) :
    zs ^ 3 / 2 * (1 / (0 + 2 * zs) ^ 2 + 4 * zs / (0 + 2 * zs) ^ 3 + 8 * zs ^ 2 / (0 + 2 * zs) ^ 4) = 5 * zs / 8 := by
  field_simp
  ring

end IonicWeightOnTopDensityAnd
